import Mathlib

/-!
# Ortho–para conversion in a symmetric top: pressure dependence and level gap

In a gas of symmetric tops with three identical spin-1/2 nuclei, a weak intramolecular coupling mixes an ortho state a with a para state b. Collisions conserve the isomer, keep each isomer thermal, and damp the ortho–para coherence at the rate Γ = gg·pp, where pp is the pressure and gg a constant. For a single pair, the decay rate of an ortho–para imbalance is taken as γ = 2Γ·v²·w/(Γ² + om²), assuming γ ≪ Γ. Here v and om are the magnitudes of the coupling and of the gap, both angular frequencies, and w is the sum of the two states' Boltzmann weights, each normalised within its isomer.

Rigid-top levels are E/h = Br·J(J+1) + (Ar − Br)·K², with rotational constants Ar (axial) and Br. Ja, Jb are the states' rotational quantum numbers and Ka, Kb their axial ones, treated as positive reals.
-/

open Real

namespace OrthoParaConversionInASymmetric

/-- For positive parameters, the single-pair conversion rate equals γ_max·2(pp/p*)/(1 + (pp/p*)²), where p* = om/gg and γ_max = v²·w/om. -/
theorem conversion_rate_in_reduced_pressure (v w om pp gg : ℝ) (hv : 0 < v) (hw : 0 < w) (hom : 0 < om) (hpp : 0 < pp) (hgg : 0 < gg) :
    2 * gg * pp * v ^ 2 * w / ((gg * pp) ^ 2 + om ^ 2) = v ^ 2 * w / om * 2 * (pp * gg / om) / (1 + (pp * gg / om) ^ 2) := by
  field_simp
  ring

/-- For positive parameters, pressure divided by the single-pair conversion rate is a straight line in pp²: pp/γ = (p*/(2γ_max))·(1 + pp²/p*²), where p* = om/gg and γ_max = v²·w/om. -/
theorem pressure_over_rate_affine_in_pressure_squared (v w om pp gg : ℝ) (hv : 0 < v) (hw : 0 < w) (hom : 0 < om) (hpp : 0 < pp) (hgg : 0 < gg) :
    pp / (2 * gg * pp * v ^ 2 * w / ((gg * pp) ^ 2 + om ^ 2)) = om / gg / (2 * v ^ 2 * w / om) * (1 + pp ^ 2 / (om / gg) ^ 2) := by
  field_simp
  ring

end OrthoParaConversionInASymmetric
